import Mathlib

/-!
# Stored energy of subgrains and Zener pressure in recrystallisation

A grain boundary migrates into a deformed metal that consists of space-filling cubic subgrains of edge length D. All the stored energy sits in the subgrain walls, which have the energy s per area, and each cube face is shared by two cubes. The stored energy per volume acts as a driving pressure on the boundary. Fine spherical dispersoids of radius r and volume fraction f hold the boundary back. The migrating boundary has the energy g per area. The resisting pressure of the dispersoids is taken as the Zener pressure 3fg/(2r), which assumes randomly placed spheres, a boundary that is flat on average, and the maximum pull πrg from every sphere it cuts.
-/

open Real

namespace StoredEnergyOfSubgrainsAndZener

/-- Half the wall energy of the six faces of a cubic subgrain, divided by the volume of the cube, equals 3s/D. -/
theorem stored_energy_density_of_cubic_subgrains (D s : ℝ) (hD : 0 < D) (hs : 0 < s) :
    6 * D ^ 2 * s / 2 / D ^ 3 = 3 * s / D := by
  field_simp
  ring

/-- For subgrains of edge length 2rs/(fg), the driving pressure, three times the wall energy per area divided by the edge length, equals the Zener pressure 3fg/(2r). -/
theorem driving_pressure_eq_zener_pressure_at_limiting_subgrain_size (g r f s : ℝ) (hg : 0 < g) (hr : 0 < r) (hf : 0 < f) (hs : 0 < s) :
    3 * s / (2 * r * s / (f * g)) = 3 * f * g / (2 * r) := by
  field_simp

end StoredEnergyOfSubgrainsAndZener
